import Mathlib

/-!
# Permittivity of a superlattice of polar and nonpolar layers

Polar and nonpolar layers, each uniform, fill a parallel-plate capacitor without free charge between its electrodes. Fields and polarisations point along the stack normal, and only electrostatics couples the layers. The polar layers take up the thickness fraction f and have polarisation P1; the nonpolar ones have P2. Pb and Eb are the thickness averages of polarisation and field, Dd is the displacement and ep the vacuum permittivity. fieldpart is the field energy minus the work of the voltage source, per volume.

For small signals, the field in a layer is a coefficient times its polarisation, negative in the polar layers and positive in the nonpolar ones. yF is ep times the magnitude of the polar coefficient, with yF < 1, and yA is ep times the nonpolar coefficient. sinv is the inverse relative permittivity of the stack, fst the polar fraction at which it vanishes, and lam a common scale factor of yA and yF.
-/

open Real

namespace PermittivityOfASuperlatticeOfPolar

/-- The field energy minus the work of the source, per volume, equals the thickness average of the squared polarisation minus the square of the average polarisation, divided by 2·ep, minus Eb·Pb and minus ep·Eb²/2. -/
theorem field_energy_minus_source_work_eq (f ep P1 P2 Eb Pb Dd fieldpart : ℝ) (hf : 0 < f) (hep : 0 < ep)
    (ePb : Pb = f * P1 + (1 - f) * P2) (eDd : Dd = ep * Eb + Pb)
    (efieldpart : fieldpart = f * (Dd - P1) ^ 2 / (2 * ep) + (1 - f) * (Dd - P2) ^ 2 / (2 * ep) - Dd * Eb) :
    fieldpart = (f * P1 ^ 2 + (1 - f) * P2 ^ 2 - Pb ^ 2) / (2 * ep) - Eb * Pb - ep * Eb ^ 2 / 2 := by
  subst efieldpart eDd ePb
  field_simp
  ring

/-- The relative permittivity of the stack equals (1 + yA)(1 − yF)/(yA + yF) divided by fst − f, the distance of the polar fraction from its critical value. -/
theorem permittivity_eq_pole_form (f yF yA fst sinv : ℝ) (hf : 0 < f) (hyF : 0 < yF) (hyA : 0 < yA) (hne : 1 - yF ≠ 0)
    (hne1 : sinv ≠ 0) (hne2 : (yA + yF) * (fst - f) ≠ 0)
    (efst : fst = yA * (1 - yF) / (yA + yF))
    (esinv : sinv = (1 - f) * yA / (1 + yA) - f * yF / (1 - yF)) :
    1 / sinv = (1 + yA) * (1 - yF) / ((yA + yF) * (fst - f)) := by
  subst esinv efst
  field_simp
  ring

/-- When yA and yF are both scaled by lam, the derivative of the inverse permittivity with respect to lam at lam = 0 is (1 − f)·yA − f·yF. -/
theorem deriv_inverse_permittivity_at_zero_scale (f yF yA : ℝ) (hf : 0 < f) (hyF : 0 < yF) (hyA : 0 < yA) (hne : 1 + 0 * yA ≠ 0)
    (hne1 : 1 - 0 * yF ≠ 0) :
    deriv (fun lam ↦ (1 - f) * lam * yA / (1 + lam * yA) - f * lam * yF / (1 - lam * yF)) 0 = (1 - f) * yA - f * yF := by
  have hder : HasDerivAt (fun lam ↦ (1 - f) * lam * yA / (1 + lam * yA) - f * lam * yF / (1 - lam * yF)) _ 0 :=
    ((((hasDerivAt_id' _).const_mul (1 - f)).mul_const yA).fun_div (((hasDerivAt_id' _).mul_const yA).const_add 1) (by positivity)).fun_sub ((((hasDerivAt_id' _).const_mul f).mul_const yF).fun_div (((hasDerivAt_id' _).mul_const yF).const_sub 1) (by positivity))
  rw [hder.deriv]
  ring

/-- The first-order inverse permittivity (1 − f)·yA − f·yF exceeds the full expression sinv by (1 − f)·yA²/(1 + yA) + f·yF²/(1 − yF). -/
theorem first_order_sub_full_inverse_permittivity (f yF yA sinv : ℝ) (hf : 0 < f) (hyF : 0 < yF) (hyA : 0 < yA) (hne : 1 - yF ≠ 0)
    (esinv : sinv = (1 - f) * yA / (1 + yA) - f * yF / (1 - yF)) :
    (1 - f) * yA - f * yF - sinv = (1 - f) * yA ^ 2 / (1 + yA) + f * yF ^ 2 / (1 - yF) := by
  subst esinv
  field_simp
  ring

end PermittivityOfASuperlatticeOfPolar
